import Mathlib

/-!
# Completion time of program-verify rounds in a five-cell resistive memory array

In each round of a write, every unfinished cell of a resistive memory array is pulsed and verified. Each attempt passes independently with probability p, where 0 < p < 1, and a cell that has passed is left alone. Here the array has five cells.

The symbol r is the rate −ln(1 − p), and t > 0 is time measured in rounds, treated as continuous. The round in which a cell passes can be represented as an exponential waiting time of rate r, rounded up. The largest of the five waiting times exceeds t with probability f(t) = 1 − (1 − exp(−rt))⁵. At integer t, this is the probability that the array is still unfinished after t rounds. The probability density of the largest waiting time is g(t) = −f′(t). Derivatives are taken with respect to t at fixed r.
-/

open Real

namespace CompletionTimeOfProgramVerifyRounds

/-- For five cells, minus the time derivative of the survival function f(t) = 1 − (1 − exp(−rt))⁵ equals g(t) = 5r exp(−rt) (1 − exp(−rt))⁴. -/
theorem neg_deriv_five_cell_survival_function (t r : ℝ) (ht : 0 < t) (hr : 0 < r) :
    -deriv (fun t ↦ 1 - (1 - exp ((-r) * t)) ^ 5) t = 5 * r * exp ((-r) * t) * (1 - exp ((-r) * t)) ^ 4 := by
  have hder : HasDerivAt (fun t ↦ 1 - (1 - exp ((-r) * t)) ^ 5) _ t :=
    ((((hasDerivAt_id' _).const_mul (-r)).exp.const_sub 1).fun_pow 5).const_sub 1
  rw [hder.deriv]
  ring

/-- For five cells, the density g(t) = 5r exp(−rt) (1 − exp(−rt))⁴ of the largest waiting time has the time derivative 5r² exp(−rt) (1 − exp(−rt))³ (5 exp(−rt) − 1). -/
theorem deriv_five_cell_completion_density (t r : ℝ) (ht : 0 < t) (hr : 0 < r) :
    deriv (fun t ↦ 5 * r * exp ((-r) * t) * (1 - exp ((-r) * t)) ^ 4) t = 5 * r ^ 2 * exp ((-r) * t) * (1 - exp ((-r) * t)) ^ 3 * (5 * exp ((-r) * t) - 1) := by
  have hder : HasDerivAt (fun t ↦ 5 * r * exp ((-r) * t) * (1 - exp ((-r) * t)) ^ 4) _ t :=
    (((hasDerivAt_id' _).const_mul (-r)).exp.const_mul (5 * r)).fun_mul ((((hasDerivAt_id' _).const_mul (-r)).exp.const_sub 1).fun_pow 4)
  rw [hder.deriv]
  ring

end CompletionTimeOfProgramVerifyRounds
